import Mathlib

/-!
# Lattice gas and binary alloy in Ising spin variables

Each lattice site has z nearest neighbours, so there are z/2 bonds per site. s1 and s2 are the spins (±1) at the ends of a bond; the identities hold for any real values. The Ising energy is −J·s1·s2 per bond and −h·s per site of spin s.

In the lattice gas a site has occupation (1+s)/2. Two occupied neighbours contribute −eps (eps > 0 means attraction), and each particle contributes −mu to the grand-canonical energy, mu being the chemical potential. Single-site terms are shared equally among a site's z bonds.

In the binary alloy s = +1 means atom A and s = −1 atom B. VAA, VBB and VAB are the energies of A–A, B–B and A–B bonds, independent of temperature and composition. x is the fraction of A. The regular solution assumes that sites are occupied independently, by A with probability x.
-/

open Real

namespace LatticeGasAndBinaryAlloyIn

/-- One bond's share of the grand-canonical lattice-gas energy equals −J·s1·s2 − h·(s1+s2)/z with J = eps/4 and h = mu/2 + z·eps/4, plus the spin-independent constant −(2/z)·(mu/2 + z·eps/8). -/
theorem lattice_gas_bond_energy_in_ising_form (eps mu s1 s2 z : ℝ) (hz : 0 < z) :
    (-eps) * (1 + s1) * (1 + s2) / 4 - mu / z * ((1 + s1) / 2 + (1 + s2) / 2) = (-(eps / 4)) * s1 * s2 - (mu / 2 + z * eps / 4) * (s1 + s2) / z - 2 / z * (mu / 2 + z * eps / 8) := by
  field_simp
  ring

/-- The energy of one alloy bond equals the constant (VAA + VBB + 2·VAB)/4, plus the linear term (VAA − VBB)·(s1+s2)/4, plus the Ising coupling −J·s1·s2 with J = (2·VAB − VAA − VBB)/4. -/
theorem alloy_bond_energy_in_ising_form (VAA VBB VAB s1 s2 : ℝ) :
    VAA * (1 + s1) * (1 + s2) / 4 + VBB * (1 - s1) * (1 - s2) / 4 + VAB * ((1 + s1) * (1 - s2) + (1 - s1) * (1 + s2)) / 4 = (VAA + VBB + 2 * VAB) / 4 + (VAA - VBB) * (s1 + s2) / 4 - (2 * VAB - VAA - VBB) * s1 * s2 / 4 := by
  ring

/-- With A–A, B–B and A–B bonds weighted by x², (1−x)² and 2x(1−x), the mean energy per site minus the composition-weighted energy per site of the pure crystals equals Ω·x·(1−x). Here Ω = 2·z·J and J = (2·VAB − VAA − VBB)/4. -/
theorem regular_solution_mixing_energy (VAA VBB VAB z x : ℝ) (hz : 0 < z) (hx : 0 < x) :
    z / 2 * (x ^ 2 * VAA + (1 - x) ^ 2 * VBB + 2 * x * (1 - x) * VAB) - z / 2 * (x * VAA + (1 - x) * VBB) = 2 * z * ((2 * VAB - VAA - VBB) / 4) * x * (1 - x) := by
  ring

end LatticeGasAndBinaryAlloyIn
